import Mathlib

/-!
# Outgoing quality of a zero-acceptance rectifying sampling plan

From a lot of N LED dies, n are drawn randomly without replacement and tested without error. If none is defective, the lot is accepted; otherwise every die is tested. Defective dies found are replaced by good ones. Lots with d defective dies ship with mean defective fraction q(d) = (d/N)·C(N−d, n)/C(N, n), where C is the binomial coefficient. The average outgoing quality is q(d) averaged over lots.

In the first theorem N = 4, n = 2, and each die is independently defective with probability x. Then q(1) = 1/8, q(2) = 1/12, and the other q(d) vanish.

In the second, Ms is the lot size N, m the sample size n, and ds the defective count d, all treated as reals. For 1 ≤ ds ≤ Ms − m, q(ds+1)/q(ds) = (ds+1)(Ms−ds−m)/[ds(Ms−ds)].
-/

open Real

namespace OutgoingQualityOfAZeroAcceptance

/-- For lots of four dies and samples of two, the probabilities 4x(1−x)³ and 6x²(1−x)² of one and two defective dies, multiplied by the mean outgoing fractions 1/8 and 1/12 respectively, add up to the average outgoing quality x(1−x)²/2. -/
theorem average_outgoing_quality_for_lot_of_four_sample_of_two (x : ℝ) (hx : 0 < x) :
    4 * x * (1 - x) ^ 3 / 8 + 6 * x ^ 2 * (1 - x) ^ 2 / 12 = x * (1 - x) ^ 2 / 2 := by
  ring

/-- In the ratio of the mean outgoing fractions for lots with ds + 1 and ds defective dies, the numerator (ds+1)(Ms−ds−m) minus the denominator ds(Ms−ds) equals Ms + 1 − (m+1)(ds+1). -/
theorem successive_outgoing_fraction_ratio_numerator_sub_denominator (m Ms ds : ℝ) (hm : 0 < m) (hMs : 0 < Ms) (hds : 0 < ds) :
    (ds + 1) * (Ms - ds - m) - ds * (Ms - ds) = Ms + 1 - (m + 1) * (ds + 1) := by
  ring

end OutgoingQualityOfAZeroAcceptance
